import Mathlib

/-!
# A level at a band edge: two-dimensional density of states and logarithmic growth

A discrete level is weakly coupled to a continuum, with ħ = 1. The energy w is measured from the continuum's lower edge. For a parabolic band w = k²/(2m), with mass m and wave number k, in two dimensions, the number of states per unit area and spin direction below w is k²/(4π) = 2mw/(4π).

In a second case, the level sits exactly at the edge and the coupling density (the density of states weighted by the squared matrix element) is J(w) = C·w·exp(−w/Lam) for w > 0, with constant C and cutoff energy Lam. The system starts in the level, and t is the time since the coupling was switched on. The first-order probability P of being in the continuum then has the rate dP/dt = C·2t/(1/Lam² + t²), taken here as given. In the theorems, log is the natural logarithm.
-/

open Real

namespace ALevelAtABandEdge

/-- For positive w and m, the derivative of the two-dimensional state count 2mw/(4π) with respect to the energy w is m/(2π). This density of states per unit area and spin direction is independent of w. -/
theorem two_dimensional_density_of_states_is_constant (w m : ℝ) (hw : 0 < w) (hm : 0 < m) :
    deriv (fun w ↦ 2 * m * w / (4 * π)) w = m / (2 * π) := by
  have hder : HasDerivAt (fun w ↦ 2 * m * w / (4 * π)) _ w :=
    ((hasDerivAt_id' _).const_mul (2 * m)).div_const (4 * π)
  rw [hder.deriv]
  ring

/-- For positive t and Lam, the derivative of log(1 + Lam²t²) with respect to the time t is 2t/(1/Lam² + t²). This is the expression for the first-order rate dP/dt, divided by C, when the coupling density rises linearly from the edge and has the exponential cutoff Lam. -/
theorem log_is_antiderivative_of_threshold_rate (t Lam : ℝ) (ht : 0 < t) (hLam : 0 < Lam) :
    deriv (fun t ↦ log (1 + Lam ^ 2 * t ^ 2)) t = 2 * t / (1 / Lam ^ 2 + t ^ 2) := by
  have hder : HasDerivAt (fun t ↦ log (1 + Lam ^ 2 * t ^ 2)) _ t :=
    ((((hasDerivAt_id' _).fun_pow 2).const_mul (Lam ^ 2)).const_add 1).log (by positivity)
  rw [hder.deriv]
  field_simp
  ring

end ALevelAtABandEdge
